import Mathlib

/-!
# Undercooling and the columnar-to-equiaxed transition

In a solidifying alloy, columnar dendrites grow along z into liquid where new, equiaxed grains nucleate. The temperature gradient g is uniform and constant, and the isotherms and the columnar front move at constant speed v, with the front at z = v·t at time t. Undercooling is the liquidus temperature minus the local temperature: uc at the columnar front, un where grains nucleate, and u at the centre of a growing grain. Dendrite tips of both kinds advance at a speed proportional to the square of the undercooling, with the same constant. A grain's radius is then proportional to u³ − un³ for given g and uc. Growth counts as fully equiaxed if the grain fraction exceeds a chosen threshold when the front arrives. For a fixed density of nucleation sites, the gradient below which this happens is proportional to uc − un³/uc².
-/

open Real

namespace UndercoolingAndTheColumnarToEquiaxed

/-- At a fixed position z, the undercooling uc − g·(z − v·t) rises in time at the rate g·v. -/
theorem undercooling_rate_at_fixed_position (g uc t z v : ℝ) (hg : 0 < g) (huc : 0 < uc) (ht : 0 < t) (hz : 0 < z) (hv : 0 < v) :
    deriv (fun t ↦ uc - g * (z - v * t)) t = g * v := by
  have hder : HasDerivAt (fun t ↦ uc - g * (z - v * t)) _ t :=
    ((((hasDerivAt_id' _).const_mul v).const_sub z).const_mul g).const_sub uc
  rw [hder.deriv]
  ring

/-- The difference of cubes u³ − un³ is the undercooling gained since nucleation, u − un, times u² + u·un + un². -/
theorem undercooling_cube_difference_factorization (u un : ℝ) (hu : 0 < u) (hun : 0 < un) :
    (u - un) * (u ^ 2 + u * un + un ^ 2) = u ^ 3 - un ^ 3 := by
  ring

/-- The derivative of uc − un³/uc² with respect to the front undercooling uc, at fixed nucleation undercooling un, is 1 + 2·un³/uc³. -/
theorem deriv_equiaxed_limit_factor (uc un : ℝ) (huc : 0 < uc) (hun : 0 < un) :
    deriv (fun uc ↦ uc - un ^ 3 / uc ^ 2) uc = 1 + 2 * un ^ 3 / uc ^ 3 := by
  have hder : HasDerivAt (fun uc ↦ uc - un ^ 3 / uc ^ 2) _ uc :=
    (hasDerivAt_id' _).fun_sub ((hasDerivAt_const _ (un ^ 3)).fun_div ((hasDerivAt_id' _).fun_pow 2) (by positivity))
  rw [hder.deriv]
  field_simp
  ring

/-- Where the front undercooling equals the nucleation undercooling un, the derivative of uc − un³/uc² with respect to uc is 3. -/
theorem deriv_equiaxed_limit_factor_at_nucleation (un : ℝ) (hun : 0 < un) :
    deriv (fun uc ↦ uc - un ^ 3 / uc ^ 2) un = 3 := by
  have hder : HasDerivAt (fun uc ↦ uc - un ^ 3 / uc ^ 2) _ un :=
    (hasDerivAt_id' _).fun_sub ((hasDerivAt_const _ (un ^ 3)).fun_div ((hasDerivAt_id' _).fun_pow 2) (by positivity))
  rw [hder.deriv]
  field_simp
  ring

end UndercoolingAndTheColumnarToEquiaxed
